import Mathlib

/-!
# Coarsening of dendrite side arms in a mushy zone

Thick and thin dendrite side arms, modelled as parallel cylinders, share a solute-bearing liquid. Solute diffuses from thick to thin arms over a fixed length, and the thin arms dissolve. Each interface is in local equilibrium with a straight liquidus of negative slope, and neighbouring arms have the same temperature T1. TT is the melting temperature of the pure solvent, G1 the Gibbs–Thomson coefficient, m1 the magnitude of the liquidus slope, and r1 and Rb are the radii of the thin and the thick arm. The initial ratio of thin to thick radius is x; the time integral of the coarsening coefficient needed to dissolve the thin arm is proportional to −x − log(1 − x). This coefficient is inversely proportional to the flat-interface liquid composition, a solute mass fraction, which changes linearly with time s from a to b over the duration p.
-/

open Real

namespace CoarseningOfDendriteSideArmsIn

/-- The equilibrium liquid composition at the thick arm minus that at the thin arm equals the Gibbs–Thomson coefficient divided by the magnitude of the liquidus slope, times the difference of the curvatures 1/r1 and 1/Rb. -/
theorem composition_difference_between_thick_and_thin_arm (r1 Rb G1 m1 TT T1 : ℝ) (hr1 : 0 < r1) (hRb : 0 < Rb) (hG1 : 0 < G1) (hm1 : 0 < m1)
    (hTT : 0 < TT) (hT1 : 0 < T1) :
    (TT - T1 - G1 / Rb) / m1 - (TT - T1 - G1 / r1) / m1 = G1 / m1 * (1 / r1 - 1 / Rb) := by
  ring

/-- The derivative of −x − log(1 − x) with respect to the radius ratio x is x/(1 − x). -/
theorem deriv_dissolution_function_by_radius_ratio (x : ℝ) (hx : 0 < x) (hne : 1 - x ≠ 0) :
    deriv (fun x ↦ (-x) - log (1 - x)) x = x / (1 - x) := by
  have hder : HasDerivAt (fun x ↦ (-x) - log (1 - x)) _ x :=
    (hasDerivAt_id' _).fun_neg.fun_sub (((hasDerivAt_id' _).const_sub 1).log hne)
  rw [hder.deriv]
  field_simp
  ring

/-- For a liquid composition that changes linearly with time, p/(b − a) times the logarithm of the composition has the reciprocal of the composition as its time derivative. -/
theorem antiderivative_of_inverse_composition_for_linear_change (a b p s : ℝ) (ha : 0 < a) (hb : 0 < b) (hp : 0 < p) (hs : 0 < s) (hne : b - a ≠ 0)
    (hne1 : a + (b - a) * s / p ≠ 0) :
    deriv (fun s ↦ p * log (a + (b - a) * s / p) / (b - a)) s = 1 / (a + (b - a) * s / p) := by
  have hder : HasDerivAt (fun s ↦ p * log (a + (b - a) * s / p) / (b - a)) _ s :=
    ((((((hasDerivAt_id' _).const_mul (b - a)).div_const p).const_add a).log hne1).const_mul p).div_const (b - a)
  rw [hder.deriv]
  field_simp

end CoarseningOfDendriteSideArmsIn
